import Mathlib

/-!
# Parabolic temperature profile of a uniformly heated wafer

A wafer of thickness Ls, initially at uniform temperature, absorbs a constant, uniform heat flux Qs at its front face, x = 0. Its back face, x = Ls, is insulated. Here x is the depth and t the time since heating began. Heat flows in one dimension by Fourier's law, with constant thermal conductivity Ks and constant heat capacity per unit volume Cs (density times specific heat). The mean temperature rise is Qs·t/(Cs·Ls). After a diffusion transient, the temperature rise approaches the parabolic state Qs·t/(Cs·Ls) + φ(x), where

φ(x) = (Qs·Ls/Ks)·[(1 − x/Ls)²/2 − 1/6] = Qs·(Ls − x)²/(2·Ks·Ls) − Qs·Ls/(6·Ks)

is the departure from the mean temperature. The theorems take this form as given and verify its properties. Derivatives are with respect to x, and Ls, Qs, Ks and Cs are positive.
-/

open Real

namespace ParabolicTemperatureProfileOfAUniformly

/-- At a depth x > 0, the heat flux −Ks·dφ/dx of the parabolic profile equals Qs·(1 − x/Ls). -/
theorem parabolic_profile_flux_linear_in_depth (x Ls Qs Ks : ℝ) (hx : 0 < x) (hLs : 0 < Ls) (hQs : 0 < Qs) (hKs : 0 < Ks) :
    (-Ks) * deriv (fun x ↦ Qs * Ls / Ks * ((1 - x / Ls) ^ 2 / 2 - 1 / 6)) x = Qs * (1 - x / Ls) := by
  have hder : HasDerivAt (fun x ↦ Qs * Ls / Ks * ((1 - x / Ls) ^ 2 / 2 - 1 / 6)) _ x :=
    ((((((hasDerivAt_id' _).div_const Ls).const_sub 1).fun_pow 2).div_const 2).sub_const (1 / 6)).const_mul (Qs * Ls / Ks)
  rw [hder.deriv]
  grind

/-- At the front face, the heat flux −Ks·dφ/dx of the parabolic profile equals the absorbed flux Qs. -/
theorem parabolic_profile_front_flux_eq_absorbed_flux (Ls Qs Ks : ℝ) (hLs : 0 < Ls) (hQs : 0 < Qs) (hKs : 0 < Ks) :
    (-Ks) * deriv (fun x ↦ Qs * Ls / Ks * ((1 - x / Ls) ^ 2 / 2 - 1 / 6)) 0 = Qs := by
  have hder : HasDerivAt (fun x ↦ Qs * Ls / Ks * ((1 - x / Ls) ^ 2 / 2 - 1 / 6)) _ 0 :=
    ((((((hasDerivAt_id' _).div_const Ls).const_sub 1).fun_pow 2).div_const 2).sub_const (1 / 6)).const_mul (Qs * Ls / Ks)
  rw [hder.deriv]
  grind

/-- At the front face the parabolic profile lies Qs·Ls/(3·Ks) above the mean temperature. -/
theorem parabolic_profile_front_above_mean (Ls Qs Ks : ℝ) (hLs : 0 < Ls) (hQs : 0 < Qs) (hKs : 0 < Ks) :
    Qs * Ls / Ks * ((1 - 0 / Ls) ^ 2 / 2 - 1 / 6) = Qs * Ls / (3 * Ks) := by
  ring

/-- At the back face the parabolic profile lies Qs·Ls/(6·Ks) below the mean temperature. -/
theorem parabolic_profile_back_below_mean (Ls Qs Ks : ℝ) (hLs : 0 < Ls) (hQs : 0 < Qs) (hKs : 0 < Ks) :
    Qs * Ls / Ks * ((1 - Ls / Ls) ^ 2 / 2 - 1 / 6) = (-Qs) * Ls / (6 * Ks) := by
  field_simp
  ring

/-- At the depth x = Ls·(1 − 1/√3), the quadratic term Qs·(Ls − x)²/(2·Ks·Ls) of φ equals the subtracted constant Qs·Ls/(6·Ks), so the parabolic profile has the mean temperature there. -/
theorem parabolic_profile_equals_mean_at_depth (Ls Qs Ks : ℝ) (hLs : 0 < Ls) (hQs : 0 < Qs) (hKs : 0 < Ks) :
    Qs * (Ls - Ls * (1 - 1 / √3)) ^ 2 / (2 * Ks * Ls) = Qs * Ls / (6 * Ks) := by
  field_simp
  rw [Real.sq_sqrt (by positivity)]
  ring

/-- In the parabolic state, the temperature rise of the back face at time t + Cs·Ls²/(2·Ks) equals that of the front face at time t. -/
theorem parabolic_state_back_lags_front (t Ls Qs Ks Cs : ℝ) (ht : 0 < t) (hLs : 0 < Ls) (hQs : 0 < Qs) (hKs : 0 < Ks)
    (hCs : 0 < Cs) :
    Qs * (t + Cs * Ls ^ 2 / (2 * Ks)) / (Cs * Ls) + Qs * Ls / Ks * ((1 - Ls / Ls) ^ 2 / 2 - 1 / 6) = Qs * t / (Cs * Ls) + Qs * Ls / Ks * ((1 - 0 / Ls) ^ 2 / 2 - 1 / 6) := by
  field_simp
  ring

end ParabolicTemperatureProfileOfAUniformly
